import Mathlib

/-!
# Evaporation of a dilute flux activator from a drying film: diffusion corrections to the Rayleigh law

A planar film of ideal solution dries isothermally on an impermeable substrate. Its thickness h falls from h₀ at constant speed v. The dilute activator, initially uniform, has constant diffusivity D.

Here rr is the activator-to-solvent ratio of mass-transfer coefficient times pure-liquid vapour pressure; ff = h/h₀ is the remaining solvent fraction; PP = vh₀/D and lam = vh/D are the initial and current Péclet numbers; xi is height divided by h; Esurf is the activator's surface concentration divided by its mean.

For small PP, after start-up, concentration divided by its mean is taken as 1 + lam·u₁ + lam²·u₂, with u₁ = (1−rr)(xi²/2−1/6) and u₂ = (1−rr)[(2−rr)xi⁴/24−rr·xi²/12−1/60+13rr/360].

The enrichment rate, the derivative of ln(activator amount/solvent amount) with respect to −ln ff, is 1−rr·Esurf. A well-mixed film retains the activator fraction ff^rr (Rayleigh law).
-/

open Real

namespace EvaporationOfADiluteFluxActivator

/-- With the surface value of the first-order profile 1 + lam·u₁ inserted for Esurf, the enrichment rate 1 − rr·Esurf equals (1 − rr)(1 − rr·lam/3). -/
theorem enrichment_rate_with_first_order_profile (rr lam : ℝ) (hrr : 0 < rr) (hlam : 0 < lam) :
    1 - rr * (1 + lam * ((1 - rr) * (1 ^ 2 / 2 - 1 / 6))) = (1 - rr) * (1 - rr * lam / 3) := by
  ring

/-- Evaluating the profile 1 + lam·u₁ + lam²·u₂ at the surface xi = 1 gives Esurf = 1 + (1 − rr)·lam/3 + (1 − rr)(3 − 4rr)·lam²/45. -/
theorem surface_enrichment_of_second_order_profile (rr lam Esurf : ℝ) (hrr : 0 < rr) (hlam : 0 < lam)
    (eEsurf : Esurf = 1 + lam * ((1 - rr) * (1 ^ 2 / 2 - 1 / 6)) + lam ^ 2 * ((1 - rr) * ((2 - rr) * 1 ^ 4 / 24 - rr * 1 ^ 2 / 12 - 1 / 60 + 13 * rr / 360))) :
    Esurf = 1 + (1 - rr) * lam / 3 + (1 - rr) * (3 - 4 * rr) * lam ^ 2 / 45 := by
  subst eEsurf
  ring

/-- The factor exp(lam·xi²/4), used in a substitution for the activator concentration, has logarithmic derivative lam/2 with respect to xi at the surface xi = 1. -/
theorem surface_log_derivative_of_exponential_factor (lam : ℝ) (hlam : 0 < lam) :
    deriv (fun xi ↦ exp (lam * xi ^ 2 / 4)) 1 / exp (lam * 1 ^ 2 / 4) = lam / 2 := by
  have hder : HasDerivAt (fun xi ↦ exp (lam * xi ^ 2 / 4)) _ 1 :=
    ((((hasDerivAt_id' _).fun_pow 2).const_mul lam).div_const 4).exp
  rw [hder.deriv]
  field_simp
  ring

/-- At rr = 1/2, the correction through second order to the logarithm of the retained activator fraction, taken as −rr·[(1 − rr)·PP·(1 − ff)/3 + (1 − rr)·PP²·((3 − 4rr)(1 − ff²) − 2)/90], equals −PP·(1 − ff)/12 + PP²·(1 + ff²)/360. -/
theorem second_order_rayleigh_correction_at_rr_one_half (ff PP : ℝ) (hff : 0 < ff) (hPP : 0 < PP) :
    (-(1 / 2)) * ((1 - 1 / 2) * PP * (1 - ff) / 3 + (1 - 1 / 2) * PP ^ 2 * ((3 - 4 * (1 / 2)) * (1 - ff ^ 2) - 2) / 90) = (-PP) * (1 - ff) / 12 + PP ^ 2 * (1 + ff ^ 2) / 360 := by
  ring

end EvaporationOfADiluteFluxActivator
